import Mathlib

/-!
# High-spin and low-spin states of 4fⁿ⁻¹5d: the exchange gap

A lanthanide ion is excited from 4fⁿ (n = nn) to 4fⁿ⁻¹5d. The frozen core of Nf electrons has spin Sc; with the 5d electron the total spin is S = Sc ± 1/2. Without spin–orbit coupling, the exchange energy is taken as −kk·(Nf/2 + S(S+1) − Sc(Sc+1) − 3/4), where kk is the mean 4f–5d exchange integral. This holds for the 4f⁷(⁸S) core; for other cores it gives the gap between barycentres. Eplus and Eminus are the high-spin and low-spin values.

The last theorem takes as given the second-order shifts from 5d spin–orbit coupling, with constant zs, for the ⁸S core. A model crystal field puts four d orbitals Δ above the one with zero angular-momentum projection. Here dg is the exchange gap W = 8·kk and da = Δ−W, so da+dg = Δ and da+2·dg = Δ+W.
-/

open Real

namespace HighSpinAndLowSpinStates

/-- For total spin S = Sc + 1/2, the exchange energy reduces to −kk·(Nf/2 + Sc). -/
theorem high_spin_exchange_energy (Sc Nf kk Eplus : ℝ) (hSc : 0 < Sc) (hNf : 0 < Nf) (hkk : 0 < kk)
    (eEplus : Eplus = (-kk) * (Nf / 2 + (Sc + 1 / 2) * (Sc + 3 / 2) - Sc * (Sc + 1) - 3 / 4)) :
    Eplus = (-kk) * (Nf / 2 + Sc) := by
  subst eEplus
  ring

/-- For total spin S = Sc − 1/2, the exchange energy reduces to −kk·(Nf/2 − Sc − 1). -/
theorem low_spin_exchange_energy (Sc Nf kk Eminus : ℝ) (hSc : 0 < Sc) (hNf : 0 < Nf) (hkk : 0 < kk)
    (eEminus : Eminus = (-kk) * (Nf / 2 + (Sc - 1 / 2) * (Sc + 1 / 2) - Sc * (Sc + 1) - 3 / 4)) :
    Eminus = (-kk) * (Nf / 2 - Sc - 1) := by
  subst eEminus
  ring

/-- The low-spin exchange energy exceeds the high-spin one by (2·Sc + 1)·kk. -/
theorem low_spin_minus_high_spin_exchange_energy (Sc Nf kk Eminus Eplus : ℝ) (hSc : 0 < Sc) (hNf : 0 < Nf) (hkk : 0 < kk)
    (eEminus : Eminus = (-kk) * (Nf / 2 + (Sc - 1 / 2) * (Sc + 1 / 2) - Sc * (Sc + 1) - 3 / 4))
    (eEplus : Eplus = (-kk) * (Nf / 2 + (Sc + 1 / 2) * (Sc + 3 / 2) - Sc * (Sc + 1) - 3 / 4)) :
    Eminus - Eplus = (2 * Sc + 1) * kk := by
  subst eEplus eEminus
  ring

/-- With core spin (nn − 1)/2, the maximal value for 2 ≤ nn ≤ 7, the low-spin minus the high-spin exchange energy is nn·kk. -/
theorem exchange_gap_first_half_of_series (Nf kk nn : ℝ) (hNf : 0 < Nf) (hkk : 0 < kk) (hnn : 0 < nn) :
    (-kk) * (Nf / 2 + ((nn - 1) / 2 - 1 / 2) * ((nn - 1) / 2 + 1 / 2) - (nn - 1) / 2 * ((nn - 1) / 2 + 1) - 3 / 4) - (-kk) * (Nf / 2 + ((nn - 1) / 2 + 1 / 2) * ((nn - 1) / 2 + 3 / 2) - (nn - 1) / 2 * ((nn - 1) / 2 + 1) - 3 / 4) = nn * kk := by
  ring

/-- With core spin (15 − nn)/2, the maximal value for 8 ≤ nn ≤ 14, the low-spin minus the high-spin exchange energy is (16 − nn)·kk. -/
theorem exchange_gap_second_half_of_series (Nf kk nn : ℝ) (hNf : 0 < Nf) (hkk : 0 < kk) (hnn : 0 < nn) :
    (-kk) * (Nf / 2 + ((15 - nn) / 2 - 1 / 2) * ((15 - nn) / 2 + 1 / 2) - (15 - nn) / 2 * ((15 - nn) / 2 + 1) - 3 / 4) - (-kk) * (Nf / 2 + ((15 - nn) / 2 + 1 / 2) * ((15 - nn) / 2 + 3 / 2) - (15 - nn) / 2 * ((15 - nn) / 2 + 1) - 3 / 4) = (16 - nn) * kk := by
  ring

/-- The mean second-order spin–orbit shift of the lowest septet (low spin) minus that of the lowest nonet (high spin) simplifies to (zs²/8)·(2/Δ + 7/(Δ+W) − 9/(Δ−W)). -/
theorem second_order_spin_orbit_change_of_septet_nonet_gap (zs da dg : ℝ) (hzs : 0 < zs) (hda : 0 < da) (hdg : 0 < dg) :
    (-6) * zs ^ 2 / 7 * (7 / 16 / (da + dg) + 21 / 16 / da) + 6 * zs ^ 2 / 9 * (15 / 16 / (da + dg) + 21 / 16 / (da + 2 * dg)) = zs ^ 2 / 8 * (2 / (da + dg) + 7 / (da + 2 * dg) - 9 / da) := by
  ring

end HighSpinAndLowSpinStates
